import Mathlib

/-!
# Roughening of a crystal face: step width and flow of the couplings

A crystal face of height h has energy ∫d²r [½Ga|∇h|² − Vv·cos(2πh/dd)], with bare stiffness Ga, lattice potential Vv, layer spacing dd and short-distance cutoff aa. The thermal energy is kt. The dimensionless bare couplings are xb = π·kt/(Ga·dd²) and yb = 2π·Vv·aa²/kt; yb is also written yy.

At length r, put l = ln(r/aa). The running couplings X and y start from X₀ = xb − 2 and yy. They are assumed to obey dX/dl = −y² and dy/dl = −Xy, which conserves C = X² − y². The face roughens at the temperature T_R where X₀ = yy. With w = (T − T_R)/T_R, and Ga and yy assumed independent of temperature, X₀ = yy + (2 + yy)w. Above T_R, ss = √C, tanh(th) = ss/X₀, and Xh is X at scale l.
-/

open Real

namespace RougheningOfACrystalFaceStep

/-- The squared width of a step at low temperature, dd²·Ga/(4π²·Vv), equals aa²/(2·xb·yb) in terms of the cutoff and the dimensionless bare couplings. -/
theorem step_width_squared_in_dimensionless_couplings (aa dd Ga Vv kt xb yb : ℝ) (haa : 0 < aa) (hdd : 0 < dd) (hGa : 0 < Ga) (hVv : 0 < Vv)
    (hkt : 0 < kt) (exb : xb = π * kt / (Ga * dd ^ 2)) (eyb : yb = 2 * π * Vv * aa ^ 2 / kt) :
    dd ^ 2 * Ga / (4 * π ^ 2 * Vv) = aa ^ 2 / (2 * xb * yb) := by
  subst eyb exb
  field_simp
  ring

/-- For reduced temperature w > 0, the invariant C = X₀² − yy² with X₀ = yy + (2 + yy)w equals b·w·(1 + w/τ), where b = 2yy(2 + yy) and τ = 2yy/(2 + yy). -/
theorem flow_invariant_in_reduced_temperature (yy w : ℝ) (hyy : 0 < yy) (hw : 0 < w) :
    (yy + (2 + yy) * w) ^ 2 - yy ^ 2 = 2 * yy * (2 + yy) * w * (1 + w / (2 * yy / (2 + yy))) := by
  field_simp
  ring

/-- For yy > 0 and l > 0, the coupling X = yy/(1 + yy·l) satisfies dX/dl = −X², the flow equation at the roughening temperature, where X = y. -/
theorem critical_coupling_solves_flow_equation (yy l : ℝ) (hyy : 0 < yy) (hl : 0 < l) :
    deriv (fun l ↦ yy / (1 + yy * l)) l = -(yy / (1 + yy * l)) ^ 2 := by
  have hder : HasDerivAt (fun l ↦ yy / (1 + yy * l)) _ l :=
    (hasDerivAt_const _ yy).fun_div (((hasDerivAt_id' _).const_mul yy).const_add 1) (by positivity)
  rw [hder.deriv]
  field_simp
  ring

/-- For positive ss, th and l, the coupling X = ss·coth(ss·l + th) satisfies dX/dl + X² = ss², the flow equation above the roughening temperature with invariant C = ss². -/
theorem coth_coupling_solves_rough_side_flow_equation (ss l th Xh : ℝ) (hss : 0 < ss) (hl : 0 < l) (hth : 0 < th)
    (eXh : Xh = ss * cosh (ss * l + th) / sinh (ss * l + th)) :
    deriv (fun l ↦ ss * cosh (ss * l + th) / sinh (ss * l + th)) l + Xh ^ 2 = ss ^ 2 := by
  subst eXh
  have hder : HasDerivAt (fun l ↦ ss * cosh (ss * l + th) / sinh (ss * l + th)) _ l :=
    ((((hasDerivAt_id' _).const_mul ss).add_const th).cosh.const_mul ss).fun_div (((hasDerivAt_id' _).const_mul ss).add_const th).sinh (by positivity)
  rw [hder.deriv]
  field_simp
  ring

end RougheningOfACrystalFaceStep
